import Mathlib

/-!
# Dynamical detuning of Rabi oscillations with an adiabatic functional

Two electrons share a Kohn–Sham orbital in an inversion-symmetric system, driven from the ground state at frequency ω between two real orbitals. Assumed are the adiabatic local-density and rotating-wave approximations and a level shift linear in the population (atomic units).

ws is the Kohn–Sham gap, ks the diagonal matrix element of the Hartree–exchange–correlation kernel for the product of the two orbitals, Os the Rabi frequency, De = ws+2·ks−ω the detuning, n the excited-orbital population and lm·n the level shift. X and Y are 2√(n(1−n)) times cos θ and sin θ, where θ is the phase between the two amplitudes relative to the field.

Taken as given are the averaged Hamiltonian H = De·n+lm·n²/2+Os·X/2 and the equations dn/dt = Os·Y/2, dX/dt = −(De+lm·n)·Y and (dn/dt)² = P(n), where P(n) = Os²·n(1−n)−(De·n+lm·n²/2)². At De = 0, the maximum population m satisfies (lm/Os)² = 4(1−m)/m³.
-/

open Real

namespace DynamicalDetuningOfRabiOscillationsWith

/-- For positive ws and ks, the square of the first-order resonance frequency ws + 2·ks exceeds the squared linear-response frequency ws·(ws + 4·ks) by exactly 4·ks². -/
theorem squared_resonance_frequencies_differ_at_second_order (ws ks : ℝ) (hws : 0 < ws) (hks : 0 < ks) :
    (ws + 2 * ks) ^ 2 - ws * (ws + 4 * ks) = 4 * ks ^ 2 := by
  ring

/-- For positive n and Os, ∂H/∂n times Os·Y/2 equals ∂H/∂X times (De + lm·n)·Y. With the given rates dn/dt and dX/dt, the two contributions to dH/dt therefore cancel. -/
theorem averaged_hamiltonian_rate_terms_cancel (n X Y De lm Os : ℝ) (hn : 0 < n) (hOs : 0 < Os) :
    deriv (fun n ↦ De * n + lm * n ^ 2 / 2 + Os * X / 2) n * Os * Y / 2 = deriv (fun X ↦ De * n + lm * n ^ 2 / 2 + Os * X / 2) X * (De + lm * n) * Y := by
  have hder1 : HasDerivAt (fun n ↦ De * n + lm * n ^ 2 / 2 + Os * X / 2) _ n :=
    (((hasDerivAt_id' _).const_mul De).fun_add ((((hasDerivAt_id' _).fun_pow 2).const_mul lm).div_const 2)).add_const (Os * X / 2)
  have hder2 : HasDerivAt (fun X ↦ De * n + lm * n ^ 2 / 2 + Os * X / 2) _ X :=
    (((hasDerivAt_id' _).const_mul Os).div_const 2).const_add (De * n + lm * n ^ 2 / 2)
  rw [hder1.deriv, hder2.deriv]
  ring

/-- For positive n and Os, half the derivative of the squared population rate P(n) with respect to n is Os²·(1 − 2n)/2 − (De + lm·n)·(De·n + lm·n²/2). -/
theorem half_derivative_of_squared_population_rate (n De lm Os : ℝ) (hn : 0 < n) (hOs : 0 < Os) :
    deriv (fun n ↦ Os ^ 2 * n * (1 - n) - (De * n + lm * n ^ 2 / 2) ^ 2) n / 2 = Os ^ 2 * (1 - 2 * n) / 2 - (De + lm * n) * (De * n + lm * n ^ 2 / 2) := by
  have hder : HasDerivAt (fun n ↦ Os ^ 2 * n * (1 - n) - (De * n + lm * n ^ 2 / 2) ^ 2) _ n :=
    (((hasDerivAt_id' _).const_mul (Os ^ 2)).fun_mul ((hasDerivAt_id' _).const_sub 1)).fun_sub ((((hasDerivAt_id' _).const_mul De).fun_add ((((hasDerivAt_id' _).fun_pow 2).const_mul lm).div_const 2)).fun_pow 2)
  rw [hder.deriv]
  ring

/-- For positive n and m, and with γ² standing for 4(1 − m)/m³, the expression n(1 − n) − γ²n⁴/4, which is P(n)/Os² at De = 0, factors as n(m − n)·[1 + γ²(m² + mn + n²)/4]. -/
theorem resonant_squared_rate_factors_at_maximum_population (n m : ℝ) (hn : 0 < n) (hm : 0 < m) :
    n * (1 - n) - 4 * (1 - m) / m ^ 3 * n ^ 4 / 4 = n * (m - n) * (1 + 4 * (1 - m) / m ^ 3 * (m ^ 2 + m * n + n ^ 2) / 4) := by
  field_simp
  ring

/-- For positive n and Os, at the detuning De = −lm/2 the squared population rate P(n) factors as n(1 − n)·[Os² − lm²·n(1 − n)/4]. -/
theorem squared_rate_factors_at_half_shift_detuning (n lm Os : ℝ) (hn : 0 < n) (hOs : 0 < Os) :
    Os ^ 2 * n * (1 - n) - ((-lm) / 2 * n + lm * n ^ 2 / 2) ^ 2 = n * (1 - n) * (Os ^ 2 - lm ^ 2 * n * (1 - n) / 4) := by
  ring

end DynamicalDetuningOfRabiOscillationsWith
